import Mathlib

/-!
# Second-layer nucleation on an island behind a step barrier

Atoms land on a circular island of radius Rs at flux Fs per site; Os is the area per site. They diffuse with coefficient Ds and descend with current Dp·n per rim length, n being their number per area. The steady density at distance r from the centre is taken as n(r) = (Fs/Os)[Rs/(2Dp) + (Rs² − r²)/(4Ds)]. The arrival rate on top is lam; the mean residence time is ts, about Rs/(2Dp) for Rs ≪ Ds/Dp. Two atoms within distance bs nucleate a second layer. Their mean meeting time from separation r is modelled as w(r) = [Rs²·ln(r/bs)/2 − (r² − bs²)/4]/(2Ds), and 1/te is adopted as a constant meeting rate. For mean occupation x = lam·ts ≪ 1, pairs form at rate lam·x and end by meeting (rate 1/te) or descent (rate 2/ts), giving the pair probability P₂ = lam·x/(1/te + 2/ts).
-/

open Real

namespace SecondLayerNucleationOnAnIsland

/-- At the rim r = Rs, the outward diffusion current −Ds·dn/dr of the density profile equals the descending current Dp·n(Rs). -/
theorem density_satisfies_rim_boundary_condition (Rs Ds Dp Fs Os : ℝ) (hRs : 0 < Rs) (hDs : 0 < Ds) (hDp : 0 < Dp) (hFs : 0 < Fs)
    (hOs : 0 < Os) :
    (-Ds) * deriv (fun r ↦ Fs / Os * (Rs / (2 * Dp) + (Rs ^ 2 - r ^ 2) / (4 * Ds))) Rs = Dp * (Fs / Os * (Rs / (2 * Dp) + (Rs ^ 2 - Rs ^ 2) / (4 * Ds))) := by
  have hder : HasDerivAt (fun r ↦ Fs / Os * (Rs / (2 * Dp) + (Rs ^ 2 - r ^ 2) / (4 * Ds))) _ Rs :=
    (((((hasDerivAt_id' _).fun_pow 2).const_sub (Rs ^ 2)).div_const (4 * Ds)).const_add (Rs / (2 * Dp))).const_mul (Fs / Os)
  rw [hder.deriv]
  field_simp
  ring

/-- The ratio n(0)/n(Rs), with the common factor Fs/Os cancelled, equals 1 + Rs/(2L), where L = Ds/Dp. -/
theorem centre_to_rim_density_ratio (Rs Ds Dp : ℝ) (hRs : 0 < Rs) (hDs : 0 < Ds) (hDp : 0 < Dp) :
    (Rs / (2 * Dp) + Rs ^ 2 / (4 * Ds)) / (Rs / (2 * Dp)) = 1 + Rs / (2 * (Ds / Dp)) := by
  field_simp
  ring

/-- With the arrival rate lam = π·Rs²·Fs/Os and the residence time ts = Rs/(2Dp), the leading-order nucleation rate lam²·ts equals π²·Fs²·Rs⁵/(2Dp·Os²). -/
theorem nucleation_rate_as_fifth_power_of_radius (Rs Dp Fs Os : ℝ) (hRs : 0 < Rs) (hDp : 0 < Dp) (hFs : 0 < Fs) (hOs : 0 < Os) :
    (π * Rs ^ 2 * Fs / Os) ^ 2 * Rs / (2 * Dp) = π ^ 2 * Fs ^ 2 * Rs ^ 5 / (2 * Dp * Os ^ 2) := by
  ring

/-- The mean meeting time w is zero at the separation r = bs, stated in the form 1 + w(bs) = 1. -/
theorem meeting_time_vanishes_at_capture_distance (Rs Ds bs : ℝ) (hRs : 0 < Rs) (hDs : 0 < Ds) (hbs : 0 < bs) :
    1 + (Rs ^ 2 * log (bs / bs) / 2 - (bs ^ 2 - bs ^ 2) / 4) / (2 * Ds) = 1 := by
  norm_num

/-- The mean meeting time at the separation r = Rs equals the logarithmic term Rs²·ln(Rs/bs)/(4Ds) minus (Rs² − bs²)/(8Ds). -/
theorem meeting_time_at_separation_of_island_radius (Rs Ds bs : ℝ) (hRs : 0 < Rs) (hDs : 0 < Ds) (hbs : 0 < bs) :
    (Rs ^ 2 * log (Rs / bs) / 2 - (Rs ^ 2 - bs ^ 2) / 4) / (2 * Ds) = Rs ^ 2 * log (Rs / bs) / (4 * Ds) - (Rs ^ 2 - bs ^ 2) / (8 * Ds) := by
  ring

/-- The nucleation rate P₂/te, the pair probability times the meeting rate, equals lam²·ts/(1 + g), where g = 2te/ts. -/
theorem nucleation_rate_with_finite_meeting_time (lam ts te : ℝ) (hlam : 0 < lam) (hts : 0 < ts) (hte : 0 < te) :
    lam * (lam * ts) / (1 / te + 2 / ts) / te = lam ^ 2 * ts / (1 + 2 * te / ts) := by
  field_simp

/-- The pair probability P₂ equals x²/2, the mean number of pairs among independent atoms, times g/(1 + g), where x = lam·ts and g = 2te/ts. -/
theorem pair_probability_relative_to_poisson_pair_count (lam ts te : ℝ) (hlam : 0 < lam) (hts : 0 < ts) (hte : 0 < te) :
    lam * (lam * ts) / (1 / te + 2 / ts) = (lam * ts) ^ 2 / 2 * (2 * te / ts) / (1 + 2 * te / ts) := by
  field_simp

/-- The rate x²/(2te) built from the mean occupation x = lam·ts, divided by the nucleation rate lam²·ts/(1 + g), equals 1 + 1/g, where g = 2te/ts. -/
theorem mean_density_rate_overcounting_factor (lam ts te : ℝ) (hlam : 0 < lam) (hts : 0 < ts) (hte : 0 < te) :
    (lam * ts) ^ 2 / (2 * te) / (lam ^ 2 * ts / (1 + 2 * te / ts)) = 1 + 1 / (2 * te / ts) := by
  field_simp
  ring

end SecondLayerNucleationOnAnIsland
